import Mathlib

/-!
# Impact-ionisation threshold and the power law linking gate and substrate currents

In the lucky-electron model of an n-channel transistor, electrons start each free flight at the band edge in a uniform field E. A flight ends above energy en with probability exp(−en/t), where t = qλE, q is the elementary charge and λ the mean free path. With constant prefactors, the gate-to-drain current ratio is a power of the substrate-to-drain ratio. The exponent is the injection barrier pb divided by the ionisation threshold, both measured from the conduction-band edge.

The bands are isotropic and parabolic, with extrema at the same wave vector, gap eg, electron mass ma and hole mass mb. Ionisation conserves energy and crystal momentum, without phonons or reciprocal-lattice vectors. Along one axis, p1 and p2 are the momenta of the two outgoing electrons and p3 that of the hole, so p1 + p2 + p3 is the incoming electron's momentum.
-/

open Real

namespace ImpactIonisationThresholdAndThePower

/-- The density of final flight energies, minus the derivative of the probability exp(−en/t) with respect to en, equals exp(−en/t)/t. -/
theorem flight_energy_density_from_survival_probability (t en : ℝ) (ht : 0 < t) (hen : 0 < en) :
    -deriv (fun en ↦ exp ((-en) / t)) en = exp ((-en) / t) / t := by
  have hder : HasDerivAt (fun en ↦ exp ((-en) / t)) _ en :=
    ((hasDerivAt_id' _).fun_neg.div_const t).exp
  rw [hder.deriv]
  ring

/-- For motion along one axis, the kinetic energy of the two electrons and the hole equals the fraction ma/(2·ma + mb) of the kinetic energy of an electron carrying their total momentum, plus their three kinetic energies relative to the centre of mass. -/
theorem outgoing_kinetic_energy_splits_into_centre_of_mass_and_relative_parts (ma mb p1 p2 p3 : ℝ) (hma : 0 < ma) (hmb : 0 < mb) :
    p1 ^ 2 / (2 * ma) + p2 ^ 2 / (2 * ma) + p3 ^ 2 / (2 * mb) = ma / (2 * ma + mb) * (p1 + p2 + p3) ^ 2 / (2 * ma) + (p1 - ma * (p1 + p2 + p3) / (2 * ma + mb)) ^ 2 / (2 * ma) + (p2 - ma * (p1 + p2 + p3) / (2 * ma + mb)) ^ 2 / (2 * ma) + (p3 - mb * (p1 + p2 + p3) / (2 * ma + mb)) ^ 2 / (2 * mb) := by
  field_simp
  ring

/-- The expression eg/(1 − ma/(2·ma + mb)) for the ionisation threshold equals eg·(2·ma + mb)/(ma + mb). -/
theorem ionisation_threshold_closed_form (ma mb eg : ℝ) (hma : 0 < ma) (hmb : 0 < mb) (heg : 0 < eg)
    (hne : 1 - ma / (2 * ma + mb) ≠ 0) :
    eg / (1 - ma / (2 * ma + mb)) = eg * (2 * ma + mb) / (ma + mb) := by
  grind

/-- Using the gap eg in place of the threshold eg·(2·ma + mb)/(ma + mb) overestimates the exponent pb/threshold by the relative amount ma/(ma + mb), independent of the barrier pb. -/
theorem exponent_relative_error_from_using_gap_as_threshold (pb ma mb eg : ℝ) (hpb : 0 < pb) (hma : 0 < ma) (hmb : 0 < mb) (heg : 0 < eg) :
    pb / eg / (pb / (eg * (2 * ma + mb) / (ma + mb))) - 1 = ma / (ma + mb) := by
  field_simp
  ring

end ImpactIonisationThresholdAndThePower
